import Mathlib

/-!
# F + SF₅ → SF₆: pressure dependence and capture by a dispersion potential

F and SF₅ (reduced mass ms) approach classically in the potential −Cs/r⁶, with distance r, collision energy En and impact parameter b. Define g(r) = r² + Cs/(En·r⁴). Ts is the thermal energy k_BT, and Ds is the atom's electronic level splitting. A fraction f = 1/(2(4 + 2exp(−Ds/Ts))) of collisions is assumed to be in the reactive state. Captured pairs in that state form an adduct with probability P. The adduct dissociates with rate constant kds or is stabilised at rate bs·ps, where ps is the bath pressure. In the steady state, the rate coefficient is the high-pressure coefficient ks times the stabilised fraction. The capture model gives the apparent dispersion coefficient C_app = P³·Cs = (ks/(fK))³·ms^(3/2)/√Ts, with K a numerical constant. For a finite reaction radius rs, zs denotes the energy 2·Cs/rs⁶.
-/

open Real

namespace FSfSfPressureDependenceAnd

/-- The reciprocal of the rate coefficient ks·bs·ps/(bs·ps + kds) equals 1/ks + p½/(ks·ps), where p½ = kds/bs. -/
theorem inverse_rate_coefficient_linear_in_inverse_pressure (ks ps kds bs : ℝ) (hks : 0 < ks) (hps : 0 < ps) (hkds : 0 < kds) (hbs : 0 < bs) :
    1 / (ks * bs * ps / (bs * ps + kds)) = 1 / ks + kds / bs / (ks * ps) := by
  field_simp

/-- The radial kinetic energy En − En·b²/r² + Cs/r⁶ equals (En/r²)·(g(r) − b²). -/
theorem radial_kinetic_energy_factorisation (r En Cs b : ℝ) (hr : 0 < r) (hEn : 0 < En) (hCs : 0 < Cs) (hb : 0 < b) :
    En - En * b ^ 2 / r ^ 2 + Cs / r ^ 6 = En / r ^ 2 * (r ^ 2 + Cs / (En * r ^ 4) - b ^ 2) := by
  field_simp
  ring

/-- At fixed temperature, level splitting and reduced mass, ks times the derivative with respect to ks of ln((ks/f)³·ms^(3/2)/√Ts) equals 3. The argument of the logarithm is C_app times the constant K³. -/
theorem log_sensitivity_of_apparent_dispersion_to_rate_eq_three (Ts Ds ks ms : ℝ) (hTs : 0 < Ts) (hDs : 0 < Ds) (hks : 0 < ks) (hms : 0 < ms) :
    ks * deriv (fun ks ↦ log ((ks * 2 * (4 + 2 * exp ((-Ds) / Ts))) ^ 3 * (√ms) ^ 3 / √Ts)) ks = 3 := by
  have hder : HasDerivAt (fun ks ↦ log ((ks * 2 * (4 + 2 * exp ((-Ds) / Ts))) ^ 3 * (√ms) ^ 3 / √Ts)) _ ks :=
    ((((((hasDerivAt_id' _).mul_const 2).mul_const (4 + 2 * exp ((-Ds) / Ts))).fun_pow 3).mul_const ((√ms) ^ 3)).div_const (√Ts)).log (by positivity)
  rw [hder.deriv]
  field_simp
  ring

/-- With the dispersion coefficient written as zs·rs⁶/2, the value of g at the reaction radius rs is rs²·(1 + zs/(2·En)). -/
theorem g_at_reaction_radius (En zs rs : ℝ) (hEn : 0 < En) (hzs : 0 < zs) (hrs : 0 < rs) :
    rs ^ 2 + zs * rs ^ 6 / 2 / (En * rs ^ 4) = rs ^ 2 * (1 + zs / (2 * En)) := by
  field_simp

end FSfSfPressureDependenceAnd
